import Mathlib

/-!
# Image charges of an electron in the oxide between a channel and a gate

An electron of charge −Q (Q > 0) is in an oxide of thickness L and absolute permittivity ep (SI units), at distance x from the channel and L − x from the gate. Channel and gate are treated as ideal, unbounded conducting planes at fixed potential. Repeated reflection in the two planes gives the electron's direct image +Q at −x and, for each order n = 1, 2, …, four further images: two of charge +Q at distances 2nL − 2x and 2nL + 2x from the electron, and two of charge −Q, each at distance 2nL. The image energy is half the sum of the Coulomb energies between the electron and its images. The theorems are algebraic identities for the contribution of a single order n. In them n is any positive real number, x, L and ep are positive, and the denominators are assumed nonzero.
-/

open Real

namespace ImageChargesOfAnElectronIn

/-- Half the Coulomb energy of the electron with the four images of order n equals −Q²/(16π·ep) times the bracket 1/(nL − x) + 1/(nL + x) − 2/(nL). -/
theorem half_coulomb_energy_of_four_images_of_order_n (x L Q ep n : ℝ) (hx : 0 < x) (hL : 0 < L) (hQ : 0 < Q) (hep : 0 < ep) (hn : 0 < n)
    (hne : 2 * n * L - 2 * x ≠ 0) (hne1 : n * L - x ≠ 0) :
    1 / 2 * Q ^ 2 / (4 * π * ep) * (2 / (2 * n * L) - 1 / (2 * n * L - 2 * x) - 1 / (2 * n * L + 2 * x)) = (-Q ^ 2) / (16 * π * ep) * (1 / (n * L - x) + 1 / (n * L + x) - 2 / (n * L)) := by
  field_simp
  ring

/-- The bracket 1/(nL − x) + 1/(nL + x) − 2/(nL) in the image energy of order n equals the single fraction 2x²/[nL(n²L² − x²)]. -/
theorem image_bracket_eq_fraction_with_x_squared_numerator (x L n : ℝ) (hx : 0 < x) (hL : 0 < L) (hn : 0 < n) (hne : n * L - x ≠ 0)
    (hne1 : n * L * (n ^ 2 * L ^ 2 - x ^ 2) ≠ 0) :
    1 / (n * L - x) + 1 / (n * L + x) - 2 / (n * L) = 2 * x ^ 2 / (n * L * (n ^ 2 * L ^ 2 - x ^ 2)) := by
  grind

end ImageChargesOfAnElectronIn
